import Mathlib

/-!
# Displacement modes of an edge disturbance in a polishing pad

A flat rigid wafer presses without shear stress on a homogeneous, isotropic, linearly elastic pad in plane strain. The coordinate xx runs inward from the wafer edge, and zz runs downward from the wafer face, zz = 0. After the uniform compression is subtracted, a mode of the edge disturbance has the lateral and vertical displacements

u = (Aa·cos(kk·zz) + Bb·kk·zz·sin(kk·zz))·exp(−kk·xx),

w = ((Aa + (3 − 4·nn)·Bb)·sin(kk·zz) − Bb·kk·zz·cos(kk·zz))·exp(−kk·xx).

Here kk is the decay constant (an inverse length), Aa and Bb are amplitudes (lengths), and nn is the pad's Poisson ratio. The symbol ths is the dilatation ∂u/∂xx + ∂w/∂zz. The theorems take xx, kk, Aa, Bb and nn to be real and positive, and likewise zz where it is not set to zero.
-/

open Real

namespace DisplacementModesOfAnEdgeDisturbance

/-- The dilatation ∂u/∂xx + ∂w/∂zz of the mode equals 2·(1 − 2·nn)·kk·Bb·cos(kk·zz)·exp(−kk·xx). -/
theorem mode_dilatation (xx zz kk Aa Bb nn ths : ℝ) (hxx : 0 < xx) (hzz : 0 < zz) (hkk : 0 < kk) (hAa : 0 < Aa)
    (hBb : 0 < Bb) (hnn : 0 < nn)
    (eths : ths = deriv (fun xx ↦ (Aa * cos (kk * zz) + Bb * kk * zz * sin (kk * zz)) * exp ((-kk) * xx)) xx + deriv (fun zz ↦ ((Aa + (3 - 4 * nn) * Bb) * sin (kk * zz) - Bb * kk * zz * cos (kk * zz)) * exp ((-kk) * xx)) zz) :
    ths = 2 * (1 - 2 * nn) * kk * Bb * cos (kk * zz) * exp ((-kk) * xx) := by
  subst eths
  have hder1 : HasDerivAt (fun xx ↦ (Aa * cos (kk * zz) + Bb * kk * zz * sin (kk * zz)) * exp ((-kk) * xx)) _ xx :=
    ((hasDerivAt_id' _).const_mul (-kk)).exp.const_mul (Aa * cos (kk * zz) + Bb * kk * zz * sin (kk * zz))
  have hder2 : HasDerivAt (fun zz ↦ ((Aa + (3 - 4 * nn) * Bb) * sin (kk * zz) - Bb * kk * zz * cos (kk * zz)) * exp ((-kk) * xx)) _ zz :=
    ((((hasDerivAt_id' _).const_mul kk).sin.const_mul (Aa + (3 - 4 * nn) * Bb)).fun_sub (((hasDerivAt_id' _).const_mul (Bb * kk)).fun_mul ((hasDerivAt_id' _).const_mul kk).cos)).mul_const (exp ((-kk) * xx))
  rw [hder1.deriv, hder2.deriv]
  ring

/-- The shear strain ∂u/∂zz + ∂w/∂xx of the mode is zero at the wafer face, zz = 0. -/
theorem mode_shear_strain_vanishes_at_wafer_face (xx kk Aa Bb nn : ℝ) (hxx : 0 < xx) (hkk : 0 < kk) (hAa : 0 < Aa) (hBb : 0 < Bb)
    (hnn : 0 < nn) :
    deriv (fun zz ↦ (Aa * cos (kk * zz) + Bb * kk * zz * sin (kk * zz)) * exp ((-kk) * xx)) 0 + deriv (fun xx ↦ ((Aa + (3 - 4 * nn) * Bb) * sin (kk * 0) - Bb * kk * 0 * cos (kk * 0)) * exp ((-kk) * xx)) xx = 0 := by
  have hder1 : HasDerivAt (fun zz ↦ (Aa * cos (kk * zz) + Bb * kk * zz * sin (kk * zz)) * exp ((-kk) * xx)) _ 0 :=
    ((((hasDerivAt_id' _).const_mul kk).cos.const_mul Aa).fun_add (((hasDerivAt_id' _).const_mul (Bb * kk)).fun_mul ((hasDerivAt_id' _).const_mul kk).sin)).mul_const (exp ((-kk) * xx))
  have hder2 : HasDerivAt (fun xx ↦ ((Aa + (3 - 4 * nn) * Bb) * sin (kk * 0) - Bb * kk * 0 * cos (kk * 0)) * exp ((-kk) * xx)) _ xx :=
    ((hasDerivAt_id' _).const_mul (-kk)).exp.const_mul ((Aa + (3 - 4 * nn) * Bb) * sin (kk * 0) - Bb * kk * 0 * cos (kk * 0))
  rw [hder1.deriv, hder2.deriv]
  norm_num

/-- The vertical displacement w of the mode is zero at the wafer face, zz = 0. -/
theorem mode_vertical_displacement_vanishes_at_wafer_face (xx kk Aa Bb nn : ℝ) (hxx : 0 < xx) (hkk : 0 < kk) (hAa : 0 < Aa) (hBb : 0 < Bb)
    (hnn : 0 < nn) :
    ((Aa + (3 - 4 * nn) * Bb) * sin (kk * 0) - Bb * kk * 0 * cos (kk * 0)) * exp ((-kk) * xx) = 0 := by
  norm_num

end DisplacementModesOfAnEdgeDisturbance
